import Mathlib

/-!
# Surface density of photocarriers: the sign of the diffusion flux in the boundary condition

A semiconductor fills z > 0, with depth z pointing inwards; t is time. Light with absorbed photon flux P and absorption coefficient α creates one electron–hole pair per photon. Without an electric field, the pairs diffuse with coefficient Dd, recombine in the bulk with lifetime ts, and recombine at the surface at rate Sv·n(0) per unit area, where n is the excess density and Sv the surface recombination velocity. All parameters are constant.

The correct boundary condition at z = 0 is Dd·∂n/∂z = Sv·n. The wrong-sign condition −Dd·∂n/∂z = Sv·n makes the surface inject pairs instead.

With diffusion length L = √(Dd·ts) and diffusion velocity v = Dd/L, set a = αL and x = Sv/v. Under steady illumination, the surface density in units of P/v is a/((a + 1)(1 + x)) for the correct condition and a/((a + 1)(1 − x)) for the wrong one.
-/

open Real

namespace SurfaceDensityOfPhotocarriersTheSign

/-- For a > 0 and x > 0 with x ≠ 1, the scaled steady surface density from the wrong-sign condition has derivative a/((a + 1)(1 − x)²), a positive quantity, with respect to the scaled surface recombination velocity x. -/
theorem wrong_sign_surface_density_deriv (x a : ℝ) (hx : 0 < x) (ha : 0 < a) (hne : (a + 1) * (1 - x) ≠ 0)
    (hne1 : (a + 1) * (1 - x) ^ 2 ≠ 0) :
    deriv (fun x ↦ a / ((a + 1) * (1 - x))) x = a / ((a + 1) * (1 - x) ^ 2) := by
  have hder : HasDerivAt (fun x ↦ a / ((a + 1) * (1 - x))) _ x :=
    (hasDerivAt_const _ a).fun_div (((hasDerivAt_id' _).const_sub 1).const_mul (a + 1)) hne
  rw [hder.deriv]
  field_simp
  ring

/-- For positive t, Dd, Sv and ts, the density profile n = exp(−Sv·z/Dd + (Sv²/Dd − 1/ts)·t) satisfies the wrong-sign condition −Dd·∂n/∂z = Sv·n at the surface z = 0. -/
theorem exponential_mode_satisfies_wrong_sign_boundary_condition (t Dd Sv ts : ℝ) (ht : 0 < t) (hDd : 0 < Dd) (hSv : 0 < Sv) (hts : 0 < ts) :
    (-Dd) * deriv (fun z ↦ exp ((-Sv) * z / Dd + (Sv ^ 2 / Dd - 1 / ts) * t)) 0 = Sv * exp ((-Sv) * 0 / Dd + (Sv ^ 2 / Dd - 1 / ts) * t) := by
  have hder : HasDerivAt (fun z ↦ exp ((-Sv) * z / Dd + (Sv ^ 2 / Dd - 1 / ts) * t)) _ 0 :=
    ((((hasDerivAt_id' _).const_mul (-Sv)).div_const Dd).add_const ((Sv ^ 2 / Dd - 1 / ts) * t)).exp
  rw [hder.deriv]
  field_simp

/-- For a > 0 and x > 0, the scaled steady surface density from the correct condition has derivative −a/((a + 1)(1 + x)²), a negative quantity, with respect to the scaled surface recombination velocity x. -/
theorem correct_surface_density_deriv (x a : ℝ) (hx : 0 < x) (ha : 0 < a) :
    deriv (fun x ↦ a / ((a + 1) * (1 + x))) x = (-a) / ((a + 1) * (1 + x) ^ 2) := by
  have hder : HasDerivAt (fun x ↦ a / ((a + 1) * (1 + x))) _ x :=
    (hasDerivAt_const _ a).fun_div (((hasDerivAt_id' _).const_add 1).const_mul (a + 1)) (by positivity)
  rw [hder.deriv]
  field_simp
  ring

end SurfaceDensityOfPhotocarriersTheSign
